import Mathlib

/-!
# Electron gyration and wave transmission in a magnetised plasma

A plasma with cold, collisionless electrons lies in a uniform static magnetic field B₀ > 0 along z. Without a wave, the electrons gyrate about the field. Their transverse velocity components, divided by the constant transverse speed, are cos(wc·t) along x and sin(wc·t) along y. Here t is the time and wc = eB₀/m is the angular gyrofrequency, with e the elementary charge and m the electron mass.

A right-hand circularly polarised wave travels along the field and meets a sharp edge between vacuum and uniform plasma at normal incidence. Its angular frequency is below wc, and nn is the real, positive refractive index of the plasma for this wave. The ratio of reflected to incident electric amplitude is (1 − nn)/(1 + nn).
-/

open Real

namespace ElectronGyrationAndWaveTransmissionIn

/-- The time derivative of the x component of the gyration velocity, cos(wc·t), is −wc times the y component, sin(wc·t). -/
theorem deriv_gyration_velocity_x (wc t : ℝ) (hwc : 0 < wc) (ht : 0 < t) :
    deriv (fun t ↦ cos (wc * t)) t = (-wc) * sin (wc * t) := by
  have hder : HasDerivAt (fun t ↦ cos (wc * t)) _ t :=
    ((hasDerivAt_id' _).const_mul wc).cos
  rw [hder.deriv]
  ring

/-- One minus the reflected fraction of the energy flux, which is the square of the amplitude ratio (1 − nn)/(1 + nn), equals 4·nn/(1 + nn)². -/
theorem one_sub_reflected_fraction_eq (nn : ℝ) (hnn : 0 < nn) :
    1 - ((1 - nn) / (1 + nn)) ^ 2 = 4 * nn / (1 + nn) ^ 2 := by
  field_simp
  ring

end ElectronGyrationAndWaveTransmissionIn
